import Mathlib

/-!
# Liquid compressing trapped gas in a blind annular trench

A liquid seals the mouth of a blind annular trench of gap w and is drawn in by capillarity. It has surface tension γ and contact angle θ < 90° on both walls; its free surface above the mouth is flat. The trapped gas is ideal and isothermal, initially fills the trench at chamber pressure, and neither dissolves nor escapes. Gravity, inertia, solvent vapour and the meniscus volume are neglected.

In the theorems, p > 0 is the chamber pressure, P = 2γ cos θ / w > 0 is the capillary pressure, and x is the filled fraction of the trench depth. By Boyle's law the gas pressure is p/(1 − x), so the net inward pressure on the liquid is p + P − p/(1 − x). The liquid front rests where this net pressure vanishes.
-/

open Real

namespace LiquidCompressingTrappedGasInA

/-- For a filled fraction x > 0 with x ≠ 1, the derivative of the net inward pressure with respect to x is −p/(1 − x)². -/
theorem net_pressure_deriv_wrt_filled_fraction (p P x : ℝ) (hp : 0 < p) (hP : 0 < P) (hx : 0 < x) (hne : 1 - x ≠ 0)
    (hne1 : (1 - x) ^ 2 ≠ 0) :
    deriv (fun x ↦ p + P - p / (1 - x)) x = (-p) / (1 - x) ^ 2 := by
  have hder : HasDerivAt (fun x ↦ p + P - p / (1 - x)) _ x :=
    ((hasDerivAt_const _ p).fun_div ((hasDerivAt_id' _).const_sub 1) hne).const_sub (p + P)
  rw [hder.deriv]
  ring

/-- The net inward pressure vanishes at the filled fraction x = P/(p + P). -/
theorem net_pressure_zero_at_rest_fraction (p P : ℝ) (hp : 0 < p) (hP : 0 < P) (hne : 1 - P / (p + P) ≠ 0) :
    p + P - p / (1 - P / (p + P)) = 0 := by
  grind

/-- At the rest fraction P/(p + P), the ratio of the gas-filled to the liquid-filled fraction of the depth equals p/P, the chamber pressure divided by the capillary pressure. -/
theorem unfilled_to_filled_ratio_at_rest (p P : ℝ) (hp : 0 < p) (hP : 0 < P) :
    (1 - P / (p + P)) / (P / (p + P)) = p / P := by
  field_simp
  ring

end LiquidCompressingTrappedGasInA
